import Mathlib

/-!
# Density variance and pair force in a random binary alloy

A random alloy of host A and solute B has an embedded-atom energy. Its sites have fixed positions and are occupied independently, by B with probability cs and by A with probability 1 − cs.

First, a site receives density from two neighbours, labelled 2 and 3. They contribute a2 and a3 if they hold A, and b2 and b3 if they hold B. The variance var1 of the total density is taken to be the sum, over both neighbours, of the mean square minus the squared mean of the contribution.

Second, a host atom lies midway between a solute atom and another host atom, each at distance r, and uu is its displacement along their line, away from the solute. The pair energies are taken, as an example, to be φ_AB(r) = pAB/r⁶ and φ_AA(r) = pAA/r⁸, with positive coefficients pAB and pAA. Primes denote derivatives with respect to distance.
-/

open Real

namespace DensityVarianceAndPairForceIn

/-- For a site with two neighbours, the variance of the density equals cs(1 − cs) times the sum of the squared differences between the solute and host contributions, (b2 − a2)² + (b3 − a3)². -/
theorem two_neighbour_density_variance_eq_sum_of_squared_contrasts (cs a2 a3 b2 b3 var1 : ℝ) (hcs : 0 < cs) (ha2 : 0 < a2) (ha3 : 0 < a3) (hb2 : 0 < b2)
    (hb3 : 0 < b3)
    (evar1 : var1 = (1 - cs) * a2 ^ 2 + cs * b2 ^ 2 - ((1 - cs) * a2 + cs * b2) ^ 2 + (1 - cs) * a3 ^ 2 + cs * b3 ^ 2 - ((1 - cs) * a3 + cs * b3) ^ 2) :
    var1 = cs * (1 - cs) * ((b2 - a2) ^ 2 + (b3 - a3) ^ 2) := by
  subst evar1
  ring

/-- For a host atom midway between a solute atom and another host atom, with φ_AB(r) = pAB/r⁶ and φ_AA(r) = pAA/r⁸, the derivative of its pair energy with these two atoms with respect to its displacement uu, at uu = 0, equals φ′_AB(r) − φ′_AA(r). -/
theorem pair_energy_slope_between_solute_and_host (r pAA pAB : ℝ) (hr : 0 < r) (hpAA : 0 < pAA) (hpAB : 0 < pAB) (hne : (r + 0) ^ 6 ≠ 0)
    (hne1 : (r - 0) ^ 8 ≠ 0) :
    deriv (fun uu ↦ pAB / (r + uu) ^ 6 + pAA / (r - uu) ^ 8) 0 = deriv (fun r ↦ pAB / r ^ 6) r - deriv (fun r ↦ pAA / r ^ 8) r := by
  have hder1 : HasDerivAt (fun uu ↦ pAB / (r + uu) ^ 6 + pAA / (r - uu) ^ 8) _ 0 :=
    ((hasDerivAt_const _ pAB).fun_div (((hasDerivAt_id' _).const_add r).fun_pow 6) (by positivity)).fun_add ((hasDerivAt_const _ pAA).fun_div (((hasDerivAt_id' _).const_sub r).fun_pow 8) (by positivity))
  have hder2 : HasDerivAt (fun r ↦ pAB / r ^ 6) _ r :=
    (hasDerivAt_const _ pAB).fun_div ((hasDerivAt_id' _).fun_pow 6) (by positivity)
  have hder3 : HasDerivAt (fun r ↦ pAA / r ^ 8) _ r :=
    (hasDerivAt_const _ pAA).fun_div ((hasDerivAt_id' _).fun_pow 8) (by positivity)
  rw [hder1.deriv, hder2.deriv, hder3.deriv]
  ring

end DensityVarianceAndPairForceIn
